import Mathlib

/-!
# Derivatives of the depth per cycle and the mean rate in a model cobalt etch cycle

In a model atomic layer etch of cobalt, each cycle has an ozone exposure of duration t, followed by a diketone step and purges. Ozone converts metal to oxide at the speed dx/dt = (a/T)·exp(−x/a), where x is the depth already converted, a is a constant length and T is a constant time. The diketone removes all the oxide and no metal, so each cycle starts from x = 0 and removes the depth x = a·ln(1 + t/T). The diketone step and the purges together take a time q, independent of t. The mean etch rate is R = x/(t + q). The auxiliary function G = (T + t)·ln(1 + t/T) − t appears in the slope of R. The quantities t, a, T and q are positive, and log denotes the natural logarithm.
-/

open Real

namespace DerivativesOfTheDepthPerCycle

/-- At fixed ozone time t, the sensitivity −(T/x)·∂x/∂T of the depth per cycle to the time constant T equals t/[(T + t)·ln(1 + t/T)]. -/
theorem depth_sensitivity_to_time_constant (t a T : ℝ) (ht : 0 < t) (ha : 0 < a) (hT : 0 < T) (hne : a * log (1 + t / T) ≠ 0)
    (hne1 : (T + t) * log (1 + t / T) ≠ 0) :
    (-T) * deriv (fun T ↦ a * log (1 + t / T)) T / (a * log (1 + t / T)) = t / ((T + t) * log (1 + t / T)) := by
  have hder : HasDerivAt (fun T ↦ a * log (1 + t / T)) _ T :=
    ((((hasDerivAt_const _ t).fun_div (hasDerivAt_id' _) (by positivity)).const_add 1).log (by positivity)).const_mul a
  rw [hder.deriv]
  field_simp
  ring

/-- The derivative of the mean etch rate R with respect to the ozone time t is a·(q − G)/[(T + t)·(t + q)²]. -/
theorem mean_etch_rate_deriv_ozone_time (t a T q : ℝ) (ht : 0 < t) (ha : 0 < a) (hT : 0 < T) (hq : 0 < q) :
    deriv (fun t ↦ a * log (1 + t / T) / (t + q)) t = a * (q - ((T + t) * log (1 + t / T) - t)) / ((T + t) * (t + q) ^ 2) := by
  have hder : HasDerivAt (fun t ↦ a * log (1 + t / T) / (t + q)) _ t :=
    (((((hasDerivAt_id' _).div_const T).const_add 1).log (by positivity)).const_mul a).fun_div ((hasDerivAt_id' _).add_const q) (by positivity)
  rw [hder.deriv]
  field_simp
  ring

/-- At fixed time constant T, the derivative of G with respect to the ozone time t is ln(1 + t/T). -/
theorem auxiliary_function_deriv_ozone_time (t T : ℝ) (ht : 0 < t) (hT : 0 < T) :
    deriv (fun t ↦ (T + t) * log (1 + t / T) - t) t = log (1 + t / T) := by
  have hder : HasDerivAt (fun t ↦ (T + t) * log (1 + t / T) - t) _ t :=
    (((hasDerivAt_id' _).const_add T).fun_mul ((((hasDerivAt_id' _).div_const T).const_add 1).log (by positivity))).fun_sub (hasDerivAt_id' _)
  rw [hder.deriv]
  field_simp
  ring

/-- At fixed ozone time t, the derivative of G with respect to the time constant T is ln(1 + t/T) − t/T. -/
theorem auxiliary_function_deriv_time_constant (t T : ℝ) (ht : 0 < t) (hT : 0 < T) :
    deriv (fun T ↦ (T + t) * log (1 + t / T) - t) T = log (1 + t / T) - t / T := by
  have hder : HasDerivAt (fun T ↦ (T + t) * log (1 + t / T) - t) _ T :=
    (((hasDerivAt_id' _).add_const t).fun_mul ((((hasDerivAt_const _ t).fun_div (hasDerivAt_id' _) (by positivity)).const_add 1).log (by positivity))).sub_const t
  rw [hder.deriv]
  field_simp
  ring

end DerivativesOfTheDepthPerCycle
